import Mathlib

/-!
# Interdiffusion in a Si/SiGe superlattice: lattice displacement and decay of the third harmonic

Annealing smooths the Ge fraction of a Si/SiGe superlattice of period Ls by diffusion with constant interdiffusivity Ds. Along the growth direction z, the deviation from the mean Ge fraction is modelled by two modes, δx = a1·cos(kk·z) + a3·cos(3·kk·z), where kk = 2π/Ls. The displacement u of the lattice planes obeys ∂u/∂z = eta·δx, with eta constant. After anneal time ts, diffusion has multiplied the amplitude of harmonic n by exp(−Ds·(2πn/Ls)²·ts). In kinematic scattering, with the scattering amplitude taken to first order in δx, the intensity of diffraction satellite n is proportional to the square of that harmonic's amplitude.

In the first theorem a1 and a3 are the mode amplitudes at a given time; in the second, a3 is the third harmonic's initial amplitude. All variables are taken positive.
-/

open Real

namespace InterdiffusionInASiSigeSuperlattice

/-- The two-mode displacement u = (eta/kk)·(a1·sin(kk·z) + a3·sin(3·kk·z)/3) has derivative with respect to z equal to eta times the composition modulation a1·cos(kk·z) + a3·cos(3·kk·z). -/
theorem displacement_gradient_eq_eta_mul_modulation (z kk a1 a3 eta : ℝ) (hz : 0 < z) (hkk : 0 < kk) (ha1 : 0 < a1) (ha3 : 0 < a3)
    (heta : 0 < eta) :
    deriv (fun z ↦ eta / kk * (a1 * sin (kk * z) + a3 * sin (3 * kk * z) / 3)) z = eta * (a1 * cos (kk * z) + a3 * cos (3 * kk * z)) := by
  have hder : HasDerivAt (fun z ↦ eta / kk * (a1 * sin (kk * z) + a3 * sin (3 * kk * z) / 3)) _ z :=
    ((((hasDerivAt_id' _).const_mul kk).sin.const_mul a1).fun_add ((((hasDerivAt_id' _).const_mul (3 * kk)).sin.const_mul a3).div_const 3)).const_mul (eta / kk)
  rw [hder.deriv]
  field_simp

/-- For the third harmonic's amplitude a3·exp(−Ds·(3·2π/Ls)²·ts), the derivative of its square with respect to anneal time, divided by that square, is the constant −8π²·9·Ds/Ls². -/
theorem log_derivative_of_squared_third_harmonic (ts Ds Ls a3 : ℝ) (hts : 0 < ts) (hDs : 0 < Ds) (hLs : 0 < Ls) (ha3 : 0 < a3) :
    deriv (fun ts ↦ (a3 * exp ((-Ds) * (3 * 2 * π / Ls) ^ 2 * ts)) ^ 2) ts / (a3 * exp ((-Ds) * (3 * 2 * π / Ls) ^ 2 * ts)) ^ 2 = (-8) * π ^ 2 * 9 * Ds / Ls ^ 2 := by
  have hder : HasDerivAt (fun ts ↦ (a3 * exp ((-Ds) * (3 * 2 * π / Ls) ^ 2 * ts)) ^ 2) _ ts :=
    (((hasDerivAt_id' _).const_mul ((-Ds) * (3 * 2 * π / Ls) ^ 2)).exp.const_mul a3).fun_pow 2
  rw [hder.deriv]
  field_simp
  ring

end InterdiffusionInASiSigeSuperlattice
